import Mathlib

/-!
# Rotational excitation of N₂ by electrons: identities for the quadrupole transition factors

Electrons scatter from N₂, modelled as a rigid homonuclear rotor with levels Bj(j+1), where B is the rotational constant and j the rotational quantum number. In the first Born approximation with a pure quadrupole interaction, the cross sections are σ₀(k′/k)·uj for j → j+2 and σ₀(k′/k)·dj for j → j−2. Here k and k′ are the electron's initial and final wave numbers, and σ₀ is a constant proportional to the squared quadrupole moment. The angular factors are taken as given:

uj = (j+1)(j+2)/((2j+1)(2j+3)),
dj = j(j−1)/((2j−1)(2j+1)).

The symbol gap = 4j+6 is the spacing between levels j and j+2 in units of B, so gap − 8 = 4j−2 is the spacing between j−2 and j in the same units. The theorems treat j as a real number and assume that the denominators are nonzero.
-/

open Real

namespace RotationalExcitationOfNByElectrons

/-- The energy gap for j → j+2 weighted by uj, minus the energy gap for j → j−2 weighted by dj, equals 4 in units of B, independently of j. -/
theorem weighted_excitation_gap_minus_deexcitation_gap_eq_four (j dj gap uj : ℝ) (hne : (2 * j - 1) * (2 * j + 1) ≠ 0)
    (hne1 : (2 * j + 1) * (2 * j + 3) ≠ 0)
    (edj : dj = j * (j - 1) / ((2 * j - 1) * (2 * j + 1))) (egap : gap = 4 * j + 6)
    (euj : uj = (j + 1) * (j + 2) / ((2 * j + 1) * (2 * j + 3))) :
    uj * gap - dj * (gap - 8) = 4 := by
  subst euj egap edj
  grind

/-- The de-excitation factor for j+2 → j (the formula for dj evaluated at j+2) times the upper level's rotational degeneracy 2j+5 equals the excitation factor uj times the lower level's rotational degeneracy 2j+1. -/
theorem degeneracy_weighted_forward_and_reverse_factors_eq (j uj : ℝ) (hne : (2 * j + 1) * (2 * j + 3) ≠ 0)
    (hne1 : (2 * (j + 2) - 1) * (2 * (j + 2) + 1) ≠ 0)
    (euj : uj = (j + 1) * (j + 2) / ((2 * j + 1) * (2 * j + 3))) :
    (2 * j + 5) * ((j + 2) * (j + 2 - 1) / ((2 * (j + 2) - 1) * (2 * (j + 2) + 1))) = (2 * j + 1) * uj := by
  subst euj
  grind

end RotationalExcitationOfNByElectrons
